import Mathlib

/-!
# Roughness from random layer removal in atomic layer etching

A film consists of equal-area sites, each a stack of layers of height b. Each etch cycle removes on average p layers per site. If sites independently lose one layer with probability p, otherwise none, n cycles from a flat start give mean depth npb and depth variance nb²p(1−p).

For a map of three sites, y1, y2, y3 are the depths (positive into the film), yb is their mean and V0 the mean-square width about yb. In one cycle these sites lose k, j, l layers respectively, with fluctuations k−p, j−p, l−p. V1 is the mean-square width afterwards, written as mean squared depth minus squared mean depth.

In a variant allowing two layers to be removed per cycle, s is the probability of losing two, and 1−p+s and p−2s are those of losing none and one, so the mean remains p. All variables are real.
-/

open Real

namespace RoughnessFromRandomLayerRemovalIn

/-- For three sites, the mean-square width about the mean level equals the sum of the squared depth differences over all ordered pairs of sites, divided by 2·3². -/
theorem three_site_width_as_pair_sum (y1 y2 y3 yb V0 : ℝ) (eyb : yb = (y1 + y2 + y3) / 3)
    (eV0 : V0 = ((y1 - yb) ^ 2 + (y2 - yb) ^ 2 + (y3 - yb) ^ 2) / 3) :
    2 * ((y1 - y2) ^ 2 + (y1 - y3) ^ 2 + (y2 - y3) ^ 2) / (2 * 3 ^ 2) = V0 := by
  subst eV0 eyb
  ring

/-- For three sites, one cycle changes the mean-square width by two terms. The first is 2b/3 times the sum over sites of the prior depth relative to the mean level times the removal fluctuation; the second is b² times the mean square of the three fluctuations minus the square of their mean. -/
theorem three_site_width_balance_over_one_cycle (p k j l y1 y2 y3 b yb V0 V1 : ℝ) (hp : 0 < p) (hb : 0 < b)
    (eyb : yb = (y1 + y2 + y3) / 3)
    (eV0 : V0 = ((y1 - yb) ^ 2 + (y2 - yb) ^ 2 + (y3 - yb) ^ 2) / 3)
    (eV1 : V1 = ((y1 + b * k) ^ 2 + (y2 + b * j) ^ 2 + (y3 + b * l) ^ 2) / 3 - (yb + b * (k + j + l) / 3) ^ 2) :
    V1 = V0 + 2 * b / 3 * ((y1 - yb) * (k - p) + (y2 - yb) * (j - p) + (y3 - yb) * (l - p)) + b ^ 2 * (((k - p) ^ 2 + (j - p) ^ 2 + (l - p) ^ 2) / 3 - ((k + j + l) / 3 - p) ^ 2) := by
  subst eV1 eV0 eyb
  ring

/-- The factor p(1−p) in the depth variance equals 1/4 minus the squared distance of the removal probability from 1/2. -/
theorem variance_factor_completed_square (p : ℝ) (hp : 0 < p) :
    p * (1 - p) = 1 / 4 - (p - 1 / 2) ^ 2 := by
  ring

/-- For positive p, n and b, the etch per cycle pb plus the ratio of the depth variance nb²p(1−p) to the mean depth npb equals the layer height b. -/
theorem etch_per_cycle_plus_variance_over_depth_eq_layer_height (p n b : ℝ) (hp : 0 < p) (hn : 0 < n) (hb : 0 < b) :
    p * b + n * b ^ 2 * p * (1 - p) / (n * p * b) = b := by
  field_simp
  ring

/-- With weights 1−p+s, p−2s and s for removing zero, one and two layers in a cycle, the weighted sum of the squared deviations from p is p(1−p) + 2s, the single-layer variance plus 2s. -/
theorem removal_variance_with_two_layer_events (p s : ℝ) (hp : 0 < p) (hs : 0 < s) :
    p ^ 2 * (1 - p + s) + (1 - p) ^ 2 * (p - 2 * s) + (2 - p) ^ 2 * s = p * (1 - p) + 2 * s := by
  ring

end RoughnessFromRandomLayerRemovalIn
